import Mathlib

/-!
# Cross-talk clusters in a silicon photomultiplier: steps towards the variance of the cluster size

In a silicon photomultiplier, an avalanche can start further avalanches by optical cross-talk. Each avalanche independently starts a Poisson number of offspring with mean lam, where 0 < lam < 1, and the supply of cells is unlimited. A primary avalanche and all its descendants form a cluster of size k. Its generating function G(s) = ⟨sᵏ⟩ obeys G = s·exp(lam·(G − 1)).

In the theorems, w stands for the value G(s), so s = w·exp(−lam·(w − 1)), and every deriv is taken with respect to w. The operator D = s·d/ds gives DG = s/(ds/dw) and, by the chain rule, D²G = DG·d(DG)/dw. At s = 1, where w = 1, these are the moments ⟨k⟩ = 1/(1 − lam) and ⟨k²⟩ = 1/(1 − lam)³. The theorems verify the calculus and algebra steps leading to these moments and the variance.
-/

open Real

namespace CrossTalkClustersInASilicon

/-- For positive lam and w, the variable s = w·exp(−lam·(w − 1)) divided by ds/dw equals w/(1 − lam·w), provided ds/dw and 1 − lam·w are nonzero. This quotient is the expression for DG. -/
theorem generating_variable_div_its_derivative (lam w : ℝ) (hlam : 0 < lam) (hw : 0 < w)
    (hne : deriv (fun w ↦ w * exp ((-lam) * (w - 1))) w ≠ 0) (hne1 : 1 - lam * w ≠ 0) :
    w * exp ((-lam) * (w - 1)) / deriv (fun w ↦ w * exp ((-lam) * (w - 1))) w = w / (1 - lam * w) := by
  have hder : HasDerivAt (fun w ↦ w * exp ((-lam) * (w - 1))) _ w :=
    (hasDerivAt_id' _).fun_mul (((hasDerivAt_id' _).sub_const 1).const_mul (-lam)).exp
  rw [hder.deriv]
  field_simp
  ring

/-- For positive lam and w with 1 − lam·w ≠ 0, the expression w/(1 − lam·w) for DG, multiplied by its derivative with respect to w, equals w/(1 − lam·w)³. This product is the chain-rule expression for D²G. -/
theorem first_moment_expression_mul_its_derivative (lam w : ℝ) (hlam : 0 < lam) (hw : 0 < w) (hne : 1 - lam * w ≠ 0)
    (hne1 : (1 - lam * w) ^ 3 ≠ 0) :
    w / (1 - lam * w) * deriv (fun w ↦ w / (1 - lam * w)) w = w / (1 - lam * w) ^ 3 := by
  have hder : HasDerivAt (fun w ↦ w / (1 - lam * w)) _ w :=
    (hasDerivAt_id' _).fun_div (((hasDerivAt_id' _).const_mul lam).const_sub 1) hne
  rw [hder.deriv]
  field_simp
  ring

/-- For positive lam ≠ 1, the expression 1/(1 − lam)³ for the second moment of the cluster size, minus the expression 1/(1 − lam)² for its squared mean, equals lam/(1 − lam)³. -/
theorem cluster_size_variance_from_moments (lam : ℝ) (hlam : 0 < lam) (hne : (1 - lam) ^ 3 ≠ 0) (hne1 : (1 - lam) ^ 2 ≠ 0) :
    1 / (1 - lam) ^ 3 - 1 / (1 - lam) ^ 2 = lam / (1 - lam) ^ 3 := by
  field_simp
  ring

end CrossTalkClustersInASilicon
